import Mathlib

/-!
# Fermi window and variance of the joint energy estimate in a mobility-edge model

Electrons in an amorphous semiconductor conduct above a mobility edge lying Δ above the Fermi level E_F. The transport integrals weight each energy E with the negative derivative of the Fermi function 1/(1 + exp z), where z = (E − E_F)/kT, k is Boltzmann's constant and T the temperature.

For non-degenerate electrons and temperature-independent parameters, the logarithm of the conductivity and the thermopower in units of −k/e (electron charge −e) are straight lines in 1/kT with slopes −Δ and +Δ. Separate fits to readings with independent errors give two uncorrelated estimates of Δ: Δ_σ from the conductivity, with variance va, and Δ_S from the thermopower, with variance vb. The joint least-squares estimate is (1 − w)Δ_σ + wΔ_S, with weight w = va/(va + vb).
-/

open Real

namespace FermiWindowAndVarianceOfThe

/-- For an energy above the Fermi level, z > 0, the negative derivative of the Fermi function with respect to z equals exp(−z)/(1 + exp(−z))². -/
theorem neg_deriv_fermi_function (z : ℝ) (hz : 0 < z) :
    -deriv (fun z ↦ 1 / (1 + exp z)) z = exp (-z) / (1 + exp (-z)) ^ 2 := by
  have hder : HasDerivAt (fun z ↦ 1 / (1 + exp z)) _ z :=
    (hasDerivAt_const _ 1).fun_div ((hasDerivAt_id' _).exp.const_add 1) (by positivity)
  rw [hder.deriv]
  simp only [Real.exp_add, Real.exp_sub, Real.exp_neg]
  field_simp
  ring

/-- For positive variances va and vb and the weight w = va/(va + vb), the expression (1 − w)²·va + w²·vb for the variance of the joint estimate of Δ equals va·vb/(va + vb). -/
theorem variance_of_inverse_variance_weighted_mean (va vb : ℝ) (hva : 0 < va) (hvb : 0 < vb) :
    (1 - va / (va + vb)) ^ 2 * va + (va / (va + vb)) ^ 2 * vb = va * vb / (va + vb) := by
  field_simp
  ring

end FermiWindowAndVarianceOfThe
